import Mathlib

/-!
# Splitting scanners into two yield groups: gain of a division, moving one tool, and error propagation

Lithography scanners (tools) are divided into two groups by mean yield, using least squares. Lot errors are assumed independent and normal with common variance.

Four tools have positive lot counts w1,…,w4 (total wall) and mean yields y1,…,y4. Groups A={1,2}, B={3,4} and all four tools have lot-weighted means meanA, meanB and meanAll. Tall and Rbefore are lot-weighted sums of squared deviations of tool means from meanAll and from their group's mean, respectively. Moving tool 2 to B changes meanB to meanB2 and Rbefore to Rafter.

In difference_of_squared_distances_to_group_means, y1 is any tool's mean; y2, y3 are the means of A and B.

In propagated_variance_of_standardized_gap, w2 is the lots' standard deviation σ, w3 its estimate's degrees of freedom (lots minus tools), and w1 the gap between group levels times √(N_A·N_B/N), for group lot counts N_A, N_B totalling N.
-/

open Real

namespace SplittingScannersIntoTwoYieldGroups

/-- For four tools split into two pairs, the gain Tall − Rbefore equals the squared difference of the group means times the product of the groups' lot counts, divided by the total lot count. -/
theorem gain_eq_weighted_squared_gap (w1 w2 w3 w4 y1 y2 y3 y4 meanA meanB Rbefore wall meanAll Tall : ℝ) (hw1 : 0 < w1)
    (hw2 : 0 < w2) (hw3 : 0 < w3) (hw4 : 0 < w4)
    (emeanA : meanA = (w1 * y1 + w2 * y2) / (w1 + w2))
    (emeanB : meanB = (w3 * y3 + w4 * y4) / (w3 + w4))
    (eRbefore : Rbefore = w1 * (y1 - meanA) ^ 2 + w2 * (y2 - meanA) ^ 2 + w3 * (y3 - meanB) ^ 2 + w4 * (y4 - meanB) ^ 2)
    (ewall : wall = w1 + w2 + w3 + w4)
    (emeanAll : meanAll = (w1 * y1 + w2 * y2 + w3 * y3 + w4 * y4) / wall)
    (eTall : Tall = w1 * (y1 - meanAll) ^ 2 + w2 * (y2 - meanAll) ^ 2 + w3 * (y3 - meanAll) ^ 2 + w4 * (y4 - meanAll) ^ 2) :
    Tall - Rbefore = (w1 + w2) * (w3 + w4) * (meanB - meanA) ^ 2 / wall := by
  subst eTall emeanAll ewall eRbefore emeanB emeanA
  field_simp
  ring

/-- In the two-tool group A, the deviation of tool 2's mean from the mean y1 of the remaining tool equals its deviation from the group mean times (w1 + w2)/w1. -/
theorem deviation_from_rest_of_group (w1 w2 y1 y2 meanA : ℝ) (hw1 : 0 < w1) (hw2 : 0 < w2)
    (emeanA : meanA = (w1 * y1 + w2 * y2) / (w1 + w2)) :
    y2 - y1 = (w1 + w2) * (y2 - meanA) / w1 := by
  subst emeanA
  field_simp
  ring

/-- Moving tool 2 from A to B changes the residual sum of squares by w2·[N_B(y2 − meanB)²/(N_B + w2) − N_A(y2 − meanA)²/(N_A − w2)], where N_A = w1 + w2 and N_B = w3 + w4 are the groups' lot counts before the move. -/
theorem residual_change_on_moving_one_tool (w1 w2 w3 w4 y1 y2 y3 y4 meanB2 Rafter meanA meanB Rbefore : ℝ) (hw1 : 0 < w1)
    (hw2 : 0 < w2) (hw3 : 0 < w3) (hw4 : 0 < w4)
    (emeanB2 : meanB2 = (w2 * y2 + w3 * y3 + w4 * y4) / (w2 + w3 + w4))
    (eRafter : Rafter = w2 * (y2 - meanB2) ^ 2 + w3 * (y3 - meanB2) ^ 2 + w4 * (y4 - meanB2) ^ 2)
    (emeanA : meanA = (w1 * y1 + w2 * y2) / (w1 + w2))
    (emeanB : meanB = (w3 * y3 + w4 * y4) / (w3 + w4))
    (eRbefore : Rbefore = w1 * (y1 - meanA) ^ 2 + w2 * (y2 - meanA) ^ 2 + w3 * (y3 - meanB) ^ 2 + w4 * (y4 - meanB) ^ 2) :
    Rafter - Rbefore = w2 * ((w3 + w4) * (y2 - meanB) ^ 2 / (w3 + w4 + w2) - (w1 + w2) * (y2 - meanA) ^ 2 / w1) := by
  subst eRbefore emeanB emeanA eRafter emeanB2
  field_simp
  ring

/-- The squared distance of a tool mean y1 from the group mean y3, minus its squared distance from the group mean y2, equals the gap y3 − y2 times y2 + y3 − 2·y1. -/
theorem difference_of_squared_distances_to_group_means (y1 y2 y3 : ℝ) :
    (y1 - y3) ^ 2 - (y1 - y2) ^ 2 = (y3 - y2) * (y2 + y3 - 2 * y1) := by
  ring

/-- For four tools cut after the second, the gain Tall − Rbefore equals the total lot count times D², divided by the product of the groups' lot counts. Here D is the sum, over the first two tools, of lot count times deviation from the grand mean. -/
theorem gain_from_running_sum (w1 w2 w3 w4 y1 y2 y3 y4 meanA meanB Rbefore wall meanAll Tall : ℝ) (hw1 : 0 < w1)
    (hw2 : 0 < w2) (hw3 : 0 < w3) (hw4 : 0 < w4)
    (emeanA : meanA = (w1 * y1 + w2 * y2) / (w1 + w2))
    (emeanB : meanB = (w3 * y3 + w4 * y4) / (w3 + w4))
    (eRbefore : Rbefore = w1 * (y1 - meanA) ^ 2 + w2 * (y2 - meanA) ^ 2 + w3 * (y3 - meanB) ^ 2 + w4 * (y4 - meanB) ^ 2)
    (ewall : wall = w1 + w2 + w3 + w4)
    (emeanAll : meanAll = (w1 * y1 + w2 * y2 + w3 * y3 + w4 * y4) / wall)
    (eTall : Tall = w1 * (y1 - meanAll) ^ 2 + w2 * (y2 - meanAll) ^ 2 + w3 * (y3 - meanAll) ^ 2 + w4 * (y4 - meanAll) ^ 2) :
    Tall - Rbefore = wall * (w1 * (y1 - meanAll) + w2 * (y2 - meanAll)) ^ 2 / ((w1 + w2) * (w3 + w4)) := by
  subst eTall emeanAll ewall eRbefore emeanB emeanA
  field_simp
  ring

/-- For the standardized gap γ = w1/w2, the first-order error propagation sum (∂γ/∂w1)²·w2² + (∂γ/∂w2)²·w2²/(2·w3), which takes w2² and w2²/(2·w3) as the variances of the estimates of w1 and w2, equals 1 + γ²/(2·w3). -/
theorem propagated_variance_of_standardized_gap (w1 w2 w3 : ℝ) (hw1 : 0 < w1) (hw2 : 0 < w2) (hw3 : 0 < w3) :
    (deriv (fun w1 ↦ w1 / w2) w1) ^ 2 * w2 ^ 2 + (deriv (fun w2 ↦ w1 / w2) w2) ^ 2 * w2 ^ 2 / (2 * w3) = 1 + (w1 / w2) ^ 2 / (2 * w3) := by
  have hder1 : HasDerivAt (fun w1 ↦ w1 / w2) _ w1 :=
    (hasDerivAt_id' _).div_const w2
  have hder2 : HasDerivAt (fun w2 ↦ w1 / w2) _ w2 :=
    (hasDerivAt_const _ w1).fun_div (hasDerivAt_id' _) (by positivity)
  rw [hder1.deriv, hder2.deriv]
  field_simp
  ring

end SplittingScannersIntoTwoYieldGroups
